import Mathlib

/-!
# Intersubband absorption in a quantum well with tilted valleys

Electrons in a quantum well with infinitely high walls, grown along z = [001], occupy four equally populated valleys. These are ellipsoids elongated along the ⟨111⟩ axes, with mass m_l along the axis and m_t across it. Light lifts independent electrons from subband 1 to a higher one.

n is the number of the upper subband, which is even. ex, ey and ez are the components of the light's real unit polarization vector, and q = (m_l − m_t)/(2m_l + m_t).

ta and tb are the areas of the 1→2 absorption line, integrated over photon energy, for fields along z and x = [100]; √(tb/ta) equals q. fl and ft are m_l and m_t, each divided by 512αħ²N/27, where α is the fine-structure constant and N the sheet density of electrons, held fixed.
-/

open Real

namespace IntersubbandAbsorptionInAQuantumWell

/-- The transition energy in units of ħ²/(2m_zL²), times the square of the dipole length in units of the well width L, equals 64n²/(π²(n² − 1)³). This is the oscillator strength of the transition from subband 1 to n, defined with the mass m_z for motion along z. -/
theorem oscillator_strength_from_energy_and_dipole (n : ℝ) (hn : 0 < n) (hne : π ^ 2 * (n ^ 2 - 1) ^ 2 ≠ 0)
    (hne1 : π ^ 2 * (n ^ 2 - 1) ^ 3 ≠ 0) :
    π ^ 2 * (n ^ 2 - 1) * (8 * n / (π ^ 2 * (n ^ 2 - 1) ^ 2)) ^ 2 = 64 * n ^ 2 / (π ^ 2 * (n ^ 2 - 1) ^ 3) := by
  field_simp
  ring

/-- The factor by which the polarization scales the absorption of a valley, relative to a field along z, averages over the four valleys to ez² + q²(ex² + ey²). -/
theorem valley_average_of_polarization_factor (ex ey ez q : ℝ) :
    ((ez - q * ex - q * ey) ^ 2 + (ez + q * ex - q * ey) ^ 2 + (ez - q * ex + q * ey) ^ 2 + (ez + q * ex + q * ey) ^ 2) / 4 = ez ^ 2 + q ^ 2 * (ex ^ 2 + ey ^ 2) := by
  ring

/-- The logarithmic derivative of the longitudinal mass with respect to the line area for a field along x, at fixed area for a field along z, is q/(1 − 2q), with q = √(tb/ta). -/
theorem longitudinal_mass_sensitivity_to_x_area (ta tb fl : ℝ) (hta : 0 < ta) (htb : 0 < tb) (hne : ta * (1 - 2 * √(tb / ta)) ≠ 0)
    (hne1 : fl ≠ 0) (hne2 : 1 - 2 * √(tb / ta) ≠ 0)
    (efl : fl = 1 / (ta * (1 - 2 * √(tb / ta)))) :
    tb * deriv (fun tb ↦ 1 / (ta * (1 - 2 * √(tb / ta)))) tb / fl = √(tb / ta) / (1 - 2 * √(tb / ta)) := by
  subst efl
  have hder : HasDerivAt (fun tb ↦ 1 / (ta * (1 - 2 * √(tb / ta)))) _ tb :=
    (hasDerivAt_const _ 1).fun_div ((((((hasDerivAt_id' _).div_const ta).sqrt (by positivity)).const_mul 2).const_sub 1).const_mul ta) hne
  rw [hder.deriv]
  grind

/-- The logarithmic derivative of the transverse mass with respect to the line area for a field along z, at fixed area for a field along x, is −(2 + q)/(2(1 + q)), with q = √(tb/ta). -/
theorem transverse_mass_sensitivity_to_z_area (ta tb ft : ℝ) (hta : 0 < ta) (htb : 0 < tb) (eft : ft = 1 / (ta * (1 + √(tb / ta)))) :
    ta * deriv (fun ta ↦ 1 / (ta * (1 + √(tb / ta)))) ta / ft = (-(2 + √(tb / ta))) / (2 * (1 + √(tb / ta))) := by
  subst eft
  have hder : HasDerivAt (fun ta ↦ 1 / (ta * (1 + √(tb / ta)))) _ ta :=
    (hasDerivAt_const _ 1).fun_div ((hasDerivAt_id' _).fun_mul ((((hasDerivAt_const _ tb).fun_div (hasDerivAt_id' _) (by positivity)).sqrt (by positivity)).const_add 1)) (by positivity)
  rw [hder.deriv]
  grind

/-- The logarithmic derivative of the transverse mass with respect to the line area for a field along x, at fixed area for a field along z, is −q/(2(1 + q)), with q = √(tb/ta). -/
theorem transverse_mass_sensitivity_to_x_area (ta tb ft : ℝ) (hta : 0 < ta) (htb : 0 < tb) (eft : ft = 1 / (ta * (1 + √(tb / ta)))) :
    tb * deriv (fun tb ↦ 1 / (ta * (1 + √(tb / ta)))) tb / ft = (-√(tb / ta)) / (2 * (1 + √(tb / ta))) := by
  subst eft
  have hder : HasDerivAt (fun tb ↦ 1 / (ta * (1 + √(tb / ta)))) _ tb :=
    (hasDerivAt_const _ 1).fun_div (((((hasDerivAt_id' _).div_const ta).sqrt (by positivity)).const_add 1).const_mul ta) (by positivity)
  rw [hder.deriv]
  grind

end IntersubbandAbsorptionInAQuantumWell
